import Mathlib

/-!
# Absorbed fraction of a light-trapping silicon layer

A silicon layer in air has a lossless, reciprocal front texture that lets all external light in and randomises ray directions, and a lossless flat mirror at the rear. Its side walls are vertical, specular and lossless. Light is treated as rays without interference, and absorption is taken as weak, so that the radiance inside is the same at all positions and in all directions. The balance of absorption and escape through the front then gives the absorbed fraction of the incident light as x / (x + 1 / (4 * m ^ 2)). Here m is the refractive index of the layer, and x is the optical depth of one perpendicular pass, that is, the absorption coefficient for power times the layer thickness.
-/

open Real

namespace AbsorbedFractionOfALightTrapping

/-- The logarithmic derivative of the absorbed fraction with respect to the logarithm of the optical depth equals one minus the absorbed fraction. -/
theorem relative_sensitivity_eq_one_sub_absorbed_fraction (x m : ℝ) (hx : 0 < x) (hm : 0 < m) :
    x * deriv (fun x ↦ x / (x + 1 / (4 * m ^ 2))) x / (x / (x + 1 / (4 * m ^ 2))) = 1 - x / (x + 1 / (4 * m ^ 2)) := by
  have hder : HasDerivAt (fun x ↦ x / (x + 1 / (4 * m ^ 2))) _ x :=
    (hasDerivAt_id' _).fun_div ((hasDerivAt_id' _).add_const (1 / (4 * m ^ 2))) (by positivity)
  rw [hder.deriv]
  field_simp

/-- At zero optical depth, the derivative of the absorbed fraction with respect to the optical depth is four times the square of the refractive index. -/
theorem deriv_absorbed_fraction_at_zero_optical_depth (m : ℝ) (hm : 0 < m) (hne : 0 + 1 / (4 * m ^ 2) ≠ 0) :
    deriv (fun x ↦ x / (x + 1 / (4 * m ^ 2))) 0 = 4 * m ^ 2 := by
  have hder : HasDerivAt (fun x ↦ x / (x + 1 / (4 * m ^ 2))) _ 0 :=
    (hasDerivAt_id' _).fun_div ((hasDerivAt_id' _).add_const (1 / (4 * m ^ 2))) (by positivity)
  rw [hder.deriv]
  field_simp
  ring

end AbsorbedFractionOfALightTrapping
